import Mathlib

/-!
# Contributions of the identity and a fourfold rotation to the generating function for invariant harmonics

The Fermi surface radius of face-centred cubic Cu, assumed to be a single-valued function of direction, can be expanded in harmonics invariant under the cubic point group. For a finite point group, the number n_l of invariant harmonics of degree l has the generating function M(t) = Σ n_l t^l, where t is the series variable and |t| < 1. M(t) is the group average of (1 − t²)/det(1 − tg) over the operations g. A rotation by the angle θ contributes (1 + t)/(1 − 2t cos θ + t²) to the sum; this expression is taken as the premise. The theorems evaluate it at two angles, for real t > 0. The symbol f1 is the contribution of the identity (θ = 2π), and f4 is that of a fourfold rotation (θ = π/2), both before division by the group order.
-/

open Real

namespace ContributionsOfTheIdentityAndA

/-- For t > 0 and nonzero denominators, the contribution (1 + t)/(1 − 2t cos θ + t²) at θ = 2π equals f1 = (1 + t)/(1 − t)². -/
theorem identity_contribution_closed_form (t f1 : ℝ) (ht : 0 < t) (hne : (1 - t) ^ 2 ≠ 0)
    (hne1 : 1 - 2 * t * cos (2 * π) + t ^ 2 ≠ 0) (ef1 : f1 = (1 + t) / (1 - t) ^ 2) :
    (1 + t) / (1 - 2 * t * cos (2 * π) + t ^ 2) = f1 := by
  subst ef1
  simp
  ring

/-- For t > 0 and a nonzero denominator, the contribution (1 + t)/(1 − 2t cos θ + t²) at θ = π/2 equals f4 = (1 + t)/(1 + t²). -/
theorem fourfold_rotation_contribution_closed_form (t f4 : ℝ) (ht : 0 < t) (hne : 1 - 2 * t * cos (π / 2) + t ^ 2 ≠ 0)
    (ef4 : f4 = (1 + t) / (1 + t ^ 2)) :
    (1 + t) / (1 - 2 * t * cos (π / 2) + t ^ 2) = f4 := by
  subst ef4
  norm_num

end ContributionsOfTheIdentityAndA
